import Mathlib

/-!
# Reactant diffusion in the epitaxial lift-off of strips and discs

A release layer beneath a film is etched inwards from the film's edge, either under a long strip or under a disc of radius R. Reactant reaches the etch front only by diffusion, with diffusivity D, through a gap of constant thickness, and its concentration profile is taken as steady. C is the concentration at the edge, in molecules per volume. The front consumes k times the local concentration per area and time, where k is the surface rate constant.

In the strip, x is the distance of the front from its edge and cs1 the concentration at the front. In the disc, r is the radius of the front, cs2 the concentration there, and rho the radial position in the gap, from r to R. The disc's concentration profile is cs2·(1 + k·r·log(rho/r)/D), with log the natural logarithm.
-/

open Real

namespace ReactantDiffusionInTheEpitaxialLift

/-- In the strip's gap, a concentration that starts at C at the edge and falls linearly with slope k·cs1/D has the value cs1 at the front, a distance x away. -/
theorem strip_linear_profile_at_front (x D k C cs1 : ℝ) (hx : 0 < x) (hD : 0 < D) (hk : 0 < k) (hC : 0 < C)
    (ecs1 : cs1 = C / (1 + k * x / D)) :
    C - k * (C / (1 + k * x / D)) * x / D = cs1 := by
  subst ecs1
  field_simp
  ring

/-- The concentration profile in the disc's gap takes the value C at the rim, rho = R. -/
theorem disc_profile_at_rim (r R D k C : ℝ) (hr : 0 < r) (hR : 0 < R) (hD : 0 < D) (hk : 0 < k) (hC : 0 < C)
    (hne : 1 + k * r * log (R / r) / D ≠ 0) :
    C / (1 + k * r * log (R / r) / D) * (1 + k * r * log (R / r) / D) = C := by
  grind

/-- For the concentration profile in the disc's gap, the diffusive flux into the front at rho = r equals the consumption k·cs2 per area and time. -/
theorem disc_diffusive_flux_at_front_eq_consumption (r R D k C cs2 : ℝ) (hr : 0 < r) (hR : 0 < R) (hD : 0 < D) (hk : 0 < k) (hC : 0 < C)
    (hne : 1 + k * r * log (R / r) / D ≠ 0) (ecs2 : cs2 = C / (1 + k * r * log (R / r) / D)) :
    D * deriv (fun rho ↦ C / (1 + k * r * log (R / r) / D) * (1 + k * r * log (rho / r) / D)) r = k * cs2 := by
  subst ecs2
  have hder : HasDerivAt (fun rho ↦ C / (1 + k * r * log (R / r) / D) * (1 + k * r * log (rho / r) / D)) _ r :=
    ((((((hasDerivAt_id' _).div_const r).log (by positivity)).const_mul (k * r)).div_const D).const_add 1).const_mul (C / (1 + k * r * log (R / r) / D))
  rw [hder.deriv]
  field_simp

/-- The disc's diffusion resistance multiplied by D is r·log(R/r). Its derivative with respect to the front radius r is log(R/r) − 1. -/
theorem deriv_disc_diffusion_resistance_times_diffusivity (r R : ℝ) (hr : 0 < r) (hR : 0 < R) :
    deriv (fun r ↦ r * log (R / r)) r = log (R / r) - 1 := by
  have hder : HasDerivAt (fun r ↦ r * log (R / r)) _ r :=
    (hasDerivAt_id' _).fun_mul (((hasDerivAt_const _ R).fun_div (hasDerivAt_id' _) (by positivity)).log (by positivity))
  rw [hder.deriv]
  field_simp
  ring

end ReactantDiffusionInTheEpitaxialLift
